import Mathlib

/-!
# Elastic energy of a disc bent by a thin film

A thin film with uniform equibiaxial mismatch bends a free, isotropic elastic disc of radius Ro, thickness ht, Young's modulus Ey, Poisson's ratio nu and bending stiffness Dp. Slopes are small, the film's stiffness is neglected, and the principal curvatures k1 and k2 are uniform. kst is the Stoney curvature. Multiplied by Ro²/(4·ht), the curvatures k1, k2 and kst become a1, b1 and Sn; mm is half the sum and dd half the difference of a1 and b1. UU is the mean energy per area, up to a constant, and ff its dimensionless form.

The midplane strains, measured from the uniform extension caused by the film, are e_xx = k1·k2·(p0·Ro² + q0·x² + s0·y²), e_yy with x and y exchanged, and the shear γ_xy = k1·k2·(1 + 4·s0)·x·y.
-/

open Real

namespace ElasticEnergyOfADiscBent

/-- For the given coefficients p0, q0 and s0, the disc average of e_xx² + e_yy² + 2·nu·e_xx·e_yy + (1 − nu)·γ_xy²/2, divided by (k1·k2)²·Ro⁴, equals (1 − nu²)/192. -/
theorem mean_stretching_energy_factor_of_trial_strains (nu p0 q0 s0 : ℝ) (hnu : 0 < nu) (ep0 : p0 = (1 - nu) / 16)
    (eq0 : q0 = (-(1 - 3 * nu)) / 16) (es0 : s0 = (-(3 - nu)) / 16) :
    (1 + nu) * (2 * p0 ^ 2 + p0 * (q0 + s0)) + (3 + nu) / 12 * (q0 ^ 2 + s0 ^ 2) + (1 + 3 * nu) / 6 * q0 * s0 + (1 - nu) / 48 * (1 + 4 * s0) ^ 2 = (1 - nu ^ 2) / 192 := by
  subst es0 eq0 ep0
  ring

/-- The energy per area UU, made up of bending, film and stretching terms, equals ff when divided by 16·Dp·ht²/Ro⁴. -/
theorem energy_per_area_in_dimensionless_form (Ro nu Ey ht Sn a1 b1 Dp k1 k2 kst UU dd mm ff : ℝ) (hRo : 0 < Ro) (hnu : 0 < nu)
    (hEy : 0 < Ey) (hht : 0 < ht) (hSn : 0 < Sn) (ha1 : 0 < a1) (hb1 : 0 < b1)
    (hne : 12 * (1 - nu ^ 2) ≠ 0) (hne1 : 16 * Dp * ht ^ 2 / Ro ^ 4 ≠ 0)
    (eDp : Dp = Ey * ht ^ 3 / (12 * (1 - nu ^ 2))) (ek1 : k1 = 4 * ht * a1 / Ro ^ 2)
    (ek2 : k2 = 4 * ht * b1 / Ro ^ 2) (ekst : kst = 4 * ht * Sn / Ro ^ 2)
    (eUU : UU = Dp / 2 * (k1 ^ 2 + k2 ^ 2 + 2 * nu * k1 * k2) - Dp * (1 + nu) * kst * (k1 + k2) + Ey * ht * Ro ^ 4 / 384 * k1 ^ 2 * k2 ^ 2)
    (edd : dd = (a1 - b1) / 2) (emm : mm = (a1 + b1) / 2)
    (eff : ff = (1 + nu) * mm ^ 2 + (1 - nu) * dd ^ 2 - 2 * (1 + nu) * Sn * mm + (1 - nu ^ 2) / 2 * (mm ^ 2 - dd ^ 2) ^ 2) :
    UU / (16 * Dp * ht ^ 2 / Ro ^ 4) = ff := by
  subst eff emm edd eUU ekst ek2 ek1 eDp
  grind

/-- The derivative of the dimensionless energy ff with respect to the scaled curvature a1, at fixed b1 and Sn, is a1 + nu·b1 + (1 − nu²)·a1·b1² − (1 + nu)·Sn. -/
theorem deriv_dimensionless_energy_wrt_first_curvature (nu Sn a1 b1 : ℝ) (hnu : 0 < nu) (hSn : 0 < Sn) (ha1 : 0 < a1) (hb1 : 0 < b1) :
    deriv (fun a1 ↦ (1 + nu) * ((a1 + b1) / 2) ^ 2 + (1 - nu) * ((a1 - b1) / 2) ^ 2 - 2 * (1 + nu) * Sn * ((a1 + b1) / 2) + (1 - nu ^ 2) / 2 * (((a1 + b1) / 2) ^ 2 - ((a1 - b1) / 2) ^ 2) ^ 2) a1 = a1 + nu * b1 + (1 - nu ^ 2) * a1 * b1 ^ 2 - (1 + nu) * Sn := by
  have hder : HasDerivAt (fun a1 ↦ (1 + nu) * ((a1 + b1) / 2) ^ 2 + (1 - nu) * ((a1 - b1) / 2) ^ 2 - 2 * (1 + nu) * Sn * ((a1 + b1) / 2) + (1 - nu ^ 2) / 2 * (((a1 + b1) / 2) ^ 2 - ((a1 - b1) / 2) ^ 2) ^ 2) _ a1 :=
    (((((((hasDerivAt_id' _).add_const b1).div_const 2).fun_pow 2).const_mul (1 + nu)).fun_add (((((hasDerivAt_id' _).sub_const b1).div_const 2).fun_pow 2).const_mul (1 - nu))).fun_sub ((((hasDerivAt_id' _).add_const b1).div_const 2).const_mul (2 * (1 + nu) * Sn))).fun_add (((((((hasDerivAt_id' _).add_const b1).div_const 2).fun_pow 2).fun_sub ((((hasDerivAt_id' _).sub_const b1).div_const 2).fun_pow 2)).fun_pow 2).const_mul ((1 - nu ^ 2) / 2))
  rw [hder.deriv]
  ring

end ElasticEnergyOfADiscBent
